import Mathlib

/-!
# Mass-action kinetics of ion–acceptor pairing in a semiconductor

Mobile, singly charged donor ions, such as interstitial chromium in p-type silicon, pair with fixed acceptors, such as boron. The total concentrations are N₀ for ions and N_A for acceptors. The free-ion concentration n, initially N₀, is assumed to obey the mass-action law

dn/dt = −K₀n(N_A − N₀ + n) + γ(N₀ − n).

Here γ is the dissociation rate per pair and K₀ = q²D/(εkT) the capture coefficient, with elementary charge q, ion diffusion coefficient D, permittivity ε and thermal energy kT. The pairing time is τ = 1/(K₀N_A) = εkT/(q²DN_A).

The theorems use three dimensionless variables: the time ts = t/τ, the concentration ratio fr = N₀/N_A and the dissociation rate ws = γτ. For the free fraction f = n/N₀, the law becomes

df/d(ts) = −f(1 − fr + fr·f) + ws(1 − f).
-/

open Real

namespace MassActionKineticsOfIonAcceptor

/-- For ts > 0 and fr > 0, and where its denominator is nonzero, the free fraction f = (1 − fr)/(exp((1 − fr)·ts) − fr) satisfies the rate law without dissociation, df/d(ts) = −f(1 − fr + fr·f). -/
theorem free_fraction_solves_rate_law_without_dissociation (ts fr : ℝ) (hts : 0 < ts) (hfr : 0 < fr) (hne : exp ((1 - fr) * ts) - fr ≠ 0) :
    deriv (fun ts ↦ (1 - fr) / (exp ((1 - fr) * ts) - fr)) ts = (-(1 - fr)) / (exp ((1 - fr) * ts) - fr) * (1 - fr + fr * (1 - fr) / (exp ((1 - fr) * ts) - fr)) := by
  have hder : HasDerivAt (fun ts ↦ (1 - fr) / (exp ((1 - fr) * ts) - fr)) _ ts :=
    (hasDerivAt_const _ (1 - fr)).fun_div (((hasDerivAt_id' _).const_mul (1 - fr)).exp.sub_const fr) hne
  rw [hder.deriv]
  field_simp
  ring

/-- At concentration ratio fr = 0 and for ts > 0, the expression for the free fraction without dissociation equals exp(−ts), that is, exp(−t/τ). -/
theorem free_fraction_is_exponential_at_zero_concentration_ratio (ts : ℝ) (hts : 0 < ts) (hne : exp ((1 - 0) * ts) - 0 ≠ 0) :
    (1 - 0) / (exp ((1 - 0) * ts) - 0) = exp (-ts) := by
  simp only [Real.exp_add, Real.exp_sub, Real.exp_neg]
  field_simp
  ring

/-- For ts > 0 and ws > 0, the free fraction f = (ws + exp(−(1 + ws)·ts))/(1 + ws) satisfies df/d(ts) = −f + ws(1 − f), the rate law with dissociation at fr = 0. -/
theorem free_fraction_solves_dilute_rate_law_with_dissociation (ts ws : ℝ) (hts : 0 < ts) (hws : 0 < ws) :
    deriv (fun ts ↦ (ws + exp ((-(1 + ws)) * ts)) / (1 + ws)) ts = (-(ws + exp ((-(1 + ws)) * ts))) / (1 + ws) + ws * (1 - (ws + exp ((-(1 + ws)) * ts)) / (1 + ws)) := by
  have hder : HasDerivAt (fun ts ↦ (ws + exp ((-(1 + ws)) * ts)) / (1 + ws)) _ ts :=
    (((hasDerivAt_id' _).const_mul (-(1 + ws))).exp.const_add ws).div_const (1 + ws)
  rw [hder.deriv]
  field_simp
  ring

end MassActionKineticsOfIonAcceptor
